import Mathlib

/-!
# Actual and differential carrier lifetime for a single recombination level

Light generates carriers uniformly at rate G in a nondegenerate semiconductor. One level of density nt, with electron and hole capture coefficients ca and cb, carries all recombination; its occupancy adjusts instantaneously. Electrons and holes have dark densities nn and pp and equal excess density d. The level's emission rates are ca·na (electrons) and cb·pb (holes), with na·pb = nn·pp; focc is its electron occupancy, rr the occupancy's relaxation rate, and Usrh the Shockley–Read–Hall recombination rate.

In steady state Usrh = G, the actual lifetime is τ = d/G, and the differential lifetime τ_d obeys 1/τ_d = ∂Usrh/∂d. The low- and high-injection lifetimes are tLs and tHs, and kap = tHs/tLs. The injection level is x = d/(nn+pp), the reduced generation rate is gx = G·tHs/(nn+pp), and mex is the local exponent ∂ln(Usrh)/∂ln(d) = τ/τ_d.
-/

open Real

namespace ActualAndDifferentialCarrierLifetimeFor

/-- With the level at its steady occupancy, electron capture minus electron emission equals the Shockley–Read–Hall rate. -/
theorem net_electron_capture_eq_srh_rate (d nn pp na ca cb nt pb Usrh rr focc : ℝ) (hd : 0 < d) (hnn : 0 < nn) (hpp : 0 < pp)
    (hna : 0 < na) (hca : 0 < ca) (hcb : 0 < cb) (hnt : 0 < nt) (epb : pb = nn * pp / na)
    (eUsrh : Usrh = d * (nn + pp + d) / ((nn + na + d) / (cb * nt) + (pp + pb + d) / (ca * nt)))
    (err : rr = ca * (nn + d + na) + cb * (pp + d + pb))
    (efocc : focc = (ca * (nn + d) + cb * pb) / rr) :
    nt * ca * ((nn + d) * (1 - focc) - na * focc) = Usrh := by
  subst efocc err eUsrh epb
  field_simp
  ring

/-- In terms of the low- and high-injection lifetimes, the Shockley–Read–Hall rate is d·(N + d)/(tLs·N + tHs·d), where N = nn + pp. -/
theorem srh_rate_in_terms_of_limiting_lifetimes (d nn pp na ca cb nt pb Usrh tHs tLs : ℝ) (hd : 0 < d) (hnn : 0 < nn) (hpp : 0 < pp)
    (hna : 0 < na) (hca : 0 < ca) (hcb : 0 < cb) (hnt : 0 < nt) (epb : pb = nn * pp / na)
    (eUsrh : Usrh = d * (nn + pp + d) / ((nn + na + d) / (cb * nt) + (pp + pb + d) / (ca * nt)))
    (etHs : tHs = 1 / (ca * nt) + 1 / (cb * nt))
    (etLs : tLs = ((pp + pb) / (ca * nt) + (nn + na) / (cb * nt)) / (nn + pp)) :
    Usrh = d * (nn + pp + d) / (tLs * (nn + pp) + tHs * d) := by
  subst etLs etHs eUsrh epb
  field_simp
  ring

/-- The derivative of the steady occupancy with respect to the excess density, multiplied by rr², equals an expression that does not contain the excess density. -/
theorem occupancy_slope_mul_relaxation_rate_sq (d nn pp na ca cb pb rr : ℝ) (hd : 0 < d) (hnn : 0 < nn) (hpp : 0 < pp) (hna : 0 < na)
    (hca : 0 < ca) (hcb : 0 < cb) (epb : pb = nn * pp / na)
    (err : rr = ca * (nn + d + na) + cb * (pp + d + pb)) :
    deriv (fun d ↦ (ca * (nn + d) + cb * (nn * pp / na)) / (ca * (nn + d + na) + cb * (pp + d + nn * pp / na))) d * rr ^ 2 = ca * (ca * (nn + na) + cb * (pp + pb)) - (ca + cb) * (ca * nn + cb * pb) := by
  subst err epb
  have hder : HasDerivAt (fun d ↦ (ca * (nn + d) + cb * (nn * pp / na)) / (ca * (nn + d + na) + cb * (pp + d + nn * pp / na))) _ d :=
    ((((hasDerivAt_id' _).const_add nn).const_mul ca).add_const (cb * (nn * pp / na))).fun_div (((((hasDerivAt_id' _).const_add nn).add_const na).const_mul ca).fun_add ((((hasDerivAt_id' _).const_add pp).add_const (nn * pp / na)).const_mul cb)) (by positivity)
  rw [hder.deriv]
  field_simp
  ring

/-- At excess density x·(nn + pp), the Shockley–Read–Hall rate in units of (nn + pp)/tHs is kap·x·(1 + x)/(1 + kap·x), where kap = tHs/tLs. -/
theorem reduced_srh_rate_in_terms_of_injection_level (x nn pp na ca cb nt tHs pb tLs : ℝ) (hx : 0 < x) (hnn : 0 < nn) (hpp : 0 < pp)
    (hna : 0 < na) (hca : 0 < ca) (hcb : 0 < cb) (hnt : 0 < nt)
    (etHs : tHs = 1 / (ca * nt) + 1 / (cb * nt)) (epb : pb = nn * pp / na)
    (etLs : tLs = ((pp + pb) / (ca * nt) + (nn + na) / (cb * nt)) / (nn + pp)) :
    x * (nn + pp) * (nn + pp + x * (nn + pp)) / ((nn + na + x * (nn + pp)) / (cb * nt) + (pp + nn * pp / na + x * (nn + pp)) / (ca * nt)) * tHs / (nn + pp) = tHs / tLs * x * (1 + x) / (1 + tHs / tLs * x) := by
  subst etLs epb etHs
  field_simp
  ring

/-- The actual lifetime in units of the low-injection lifetime, τ/tLs = kap·x/gx, equals (1 + kap·x)/(1 + x). -/
theorem actual_lifetime_in_terms_of_injection_level (x kap gx : ℝ) (hx : 0 < x) (hkap : 0 < kap)
    (egx : gx = kap * x * (1 + x) / (1 + kap * x)) :
    kap * x / gx = (1 + kap * x) / (1 + x) := by
  subst egx
  field_simp

/-- The derivative of the reduced generation rate with respect to the injection level, which is tHs/τ_d, equals 1 + (kap − 1)/(1 + kap·x)². -/
theorem deriv_reduced_generation_rate (x kap : ℝ) (hx : 0 < x) (hkap : 0 < kap) :
    deriv (fun x ↦ kap * x * (1 + x) / (1 + kap * x)) x = 1 + (kap - 1) / (1 + kap * x) ^ 2 := by
  have hder : HasDerivAt (fun x ↦ kap * x * (1 + x) / (1 + kap * x)) _ x :=
    (((hasDerivAt_id' _).const_mul kap).fun_mul ((hasDerivAt_id' _).const_add 1)).fun_div (((hasDerivAt_id' _).const_mul kap).const_add 1) (by positivity)
  rw [hder.deriv]
  field_simp
  ring

/-- The logarithmic derivative of the reduced generation rate with respect to the injection level, (x/gx)·∂gx/∂x, equals the local exponent x/(1 + x) + 1/(1 + kap·x). -/
theorem log_deriv_generation_rate_eq_local_exponent (x kap gx mex : ℝ) (hx : 0 < x) (hkap : 0 < kap)
    (egx : gx = kap * x * (1 + x) / (1 + kap * x))
    (emex : mex = x / (1 + x) + 1 / (1 + kap * x)) :
    x * deriv (fun x ↦ kap * x * (1 + x) / (1 + kap * x)) x / gx = mex := by
  subst emex egx
  have hder : HasDerivAt (fun x ↦ kap * x * (1 + x) / (1 + kap * x)) _ x :=
    (((hasDerivAt_id' _).const_mul kap).fun_mul ((hasDerivAt_id' _).const_add 1)).fun_div (((hasDerivAt_id' _).const_mul kap).const_add 1) (by positivity)
  rw [hder.deriv]
  field_simp
  ring

/-- The local exponent can be written as 1 − (kap − 1)/(1 + kap + kap·x + 1/x). -/
theorem local_exponent_deviation_from_one (x kap mex : ℝ) (hx : 0 < x) (hkap : 0 < kap)
    (emex : mex = x / (1 + x) + 1 / (1 + kap * x)) :
    mex = 1 - (kap - 1) / (1 + kap + kap * x + 1 / x) := by
  subst emex
  field_simp
  ring

/-- At injection level x = 1/√kap, the local exponent τ/τ_d equals 2/(1 + √kap). -/
theorem local_exponent_at_inv_sqrt_lifetime_ratio (kap : ℝ) (hkap : 0 < kap) :
    1 / √kap / (1 + 1 / √kap) + 1 / (1 + kap * (1 / √kap)) = 2 / (1 + √kap) := by
  grind

/-- At injection level x = 1/√kap, the reduced generation rate equals 1, that is, G = (nn + pp)/tHs. -/
theorem reduced_generation_rate_eq_one_at_inv_sqrt_lifetime_ratio (kap : ℝ) (hkap : 0 < kap) :
    kap * (1 / √kap) * (1 + 1 / √kap) / (1 + kap * (1 / √kap)) = 1 := by
  grind

/-- At injection level x = 1/√kap, the ratio τ/tLs equals √kap, so the actual lifetime is the geometric mean of tLs and tHs. -/
theorem actual_lifetime_at_inv_sqrt_lifetime_ratio (kap : ℝ) (hkap : 0 < kap) :
    kap * (1 / √kap) / (kap * (1 / √kap) * (1 + 1 / √kap) / (1 + kap * (1 / √kap))) = √kap := by
  grind

/-- The derivative of τ/tLs with respect to the injection level equals kap − 1 at x = 0. -/
theorem actual_lifetime_slope_at_zero_injection (kap : ℝ) (hkap : 0 < kap) (hne : kap * (1 + 0) ≠ 0) :
    deriv (fun x ↦ kap * ((1 + kap * x) / (kap * (1 + x)))) 0 = kap - 1 := by
  have hder : HasDerivAt (fun x ↦ kap * ((1 + kap * x) / (kap * (1 + x)))) _ 0 :=
    ((((hasDerivAt_id' _).const_mul kap).const_add 1).fun_div (((hasDerivAt_id' _).const_add 1).const_mul kap) (by positivity)).const_mul kap
  rw [hder.deriv]
  field_simp
  ring

end ActualAndDifferentialCarrierLifetimeFor
